import Mathlib

/-!
# Hartree–Fock band of the uniform electron gas: two derivatives for slope and width

Consider the uniform electron gas on a neutralising background in restricted Hartree–Fock theory at zero temperature, in Hartree atomic units. With Fermi wave number k_F and x = k/k_F, the band is ε(k) = k²/2 − (2k_F/π)F(x), where F(x) = ∫₀^∞ j₁(y) j₀(xy) dy. Here y is k_F times the pair distance, j₀(z) = sin z/z, and jone denotes the spherical Bessel function j₁(y) = (sin y − y cos y)/y². The band's slope at the Fermi sphere involves the x-derivative of j₀(xy) at x = 1.

The occupied band width is W = ε(k_F) − ε(0) = k_F²/2 + k_F/π, a free-electron part plus an exchange part. The symbol r is the density parameter r_s (the Wigner–Seitz radius), and c1 is the constant in k_F = c1/r, physically (9π/4)^(1/3).
-/

open Real

namespace HartreeFockBandOfTheUniform

/-- For y > 0, the derivative of j₀(xy) with respect to x at the Fermi sphere, x = 1, equals −y j₁(y). -/
theorem deriv_scaled_bessel_j0_at_fermi_sphere (y jone : ℝ) (hy : 0 < y) (ejone : jone = (sin y - y * cos y) / y ^ 2) :
    deriv (fun x ↦ sin (x * y) / (x * y)) 1 = (-y) * jone := by
  subst ejone
  have hder : HasDerivAt (fun x ↦ sin (x * y) / (x * y)) _ 1 :=
    ((hasDerivAt_id' _).mul_const y).sin.fun_div ((hasDerivAt_id' _).mul_const y) (by positivity)
  rw [hder.deriv]
  ring

/-- With k_F = c1/r for positive r and c1, the band width W = k_F²/2 + k_F/π satisfies r dW/dr = −(k_F² + k_F/π). -/
theorem radius_mul_deriv_band_width (r c1 : ℝ) (hr : 0 < r) (hc1 : 0 < c1) :
    r * deriv (fun r ↦ (c1 / r) ^ 2 / 2 + c1 / (π * r)) r = -((c1 / r) ^ 2 + c1 / (π * r)) := by
  have hder : HasDerivAt (fun r ↦ (c1 / r) ^ 2 / 2 + c1 / (π * r)) _ r :=
    ((((hasDerivAt_const _ c1).fun_div (hasDerivAt_id' _) (by positivity)).fun_pow 2).div_const 2).fun_add ((hasDerivAt_const _ c1).fun_div ((hasDerivAt_id' _).const_mul π) (by positivity))
  rw [hder.deriv]
  grind

end HartreeFockBandOfTheUniform
